import Mathlib

/-!
# Onsager's model of the permittivity of a polar liquid

In Onsager's model, each molecule is a point dipole with permanent moment mus and isotropic polarisability al, centred in a spherical cavity within a continuum of static relative permittivity es. Gs is the cavity field's magnitude, th its angle with the permanent dipole, and m1 the total moment's component along it. The reaction field is ff times the total moment.

The following relations are taken as given. With number density N, xs = N·al/(3ε₀) and ff·al = 2xs(es−1)/(2es+1). The squared refractive index is ss = (1+2xs)/(1−xs), so xs = (ss−1)/(ss+2). Classical Boltzmann statistics at temperature T, to first order in the field, gives the Onsager equation (es−ss)(2es+ss)/(es(ss+2)²) = y, where y = N·mus²/(9ε₀k_BT). For large y, es ≈ 9y/(2(1−xs)²). At fixed ss, the response exponent A = d(ln es)/d(ln y) equals (es−ss)(2es+ss)/(2es²+ss²).
-/

open Real

namespace OnsagerSModelOfThePermittivity

/-- The m1-dependent part of the dipole's energy of induction, reaction and coupling to the cavity field has zero derivative with respect to m1 at m1 = (mus·cos th + al·Gs)/(1 − ff·al), provided ff·al ≠ 1. -/
theorem dipole_energy_stationary_along_cavity_field (mus Gs th al ff : ℝ) (hmus : 0 < mus) (hGs : 0 < Gs) (hth : 0 < th) (hal : 0 < al)
    (hff : 0 < ff) (hne : 1 - ff * al ≠ 0) :
    1 + deriv (fun m1 ↦ (m1 - mus * cos th) ^ 2 / (2 * al) - ff * m1 ^ 2 / 2 - m1 * Gs) ((mus * cos th + al * Gs) / (1 - ff * al)) = 1 := by
  have hder : HasDerivAt (fun m1 ↦ (m1 - mus * cos th) ^ 2 / (2 * al) - ff * m1 ^ 2 / 2 - m1 * Gs) _ ((mus * cos th + al * Gs) / (1 - ff * al)) :=
    (((((hasDerivAt_id' _).sub_const (mus * cos th)).fun_pow 2).div_const (2 * al)).fun_sub ((((hasDerivAt_id' _).fun_pow 2).const_mul ff).div_const 2)).fun_sub ((hasDerivAt_id' _).mul_const Gs)
  rw [hder.deriv]
  grind

/-- With xs = (ss − 1)/(ss + 2), the reaction-field factor 1 − ff·al = 1 − 2xs(es − 1)/(2es + 1) equals 3(2es + ss)/((2es + 1)(ss + 2)). -/
theorem reaction_field_factor_in_terms_of_refractive_index (es ss : ℝ) (hes : 0 < es) (hss : 0 < ss) :
    1 - 2 * ((ss - 1) / (ss + 2)) * (es - 1) / (2 * es + 1) = 3 * (2 * es + ss) / ((2 * es + 1) * (ss + 2)) := by
  field_simp
  ring

/-- The factor 1/(1 − xs)² of the large-y permittivity has logarithmic derivative 2(ss − 1)/3 with respect to ln xs, where ss = (1 + 2xs)/(1 − xs) is the squared refractive index. -/
theorem limiting_polarisability_exponent (xs : ℝ) (hxs : 0 < xs) (hne : (1 - xs) ^ 2 ≠ 0) (hne1 : 1 - xs ≠ 0) :
    xs * deriv (fun xs ↦ log (1 / (1 - xs) ^ 2)) xs = 2 * ((1 + 2 * xs) / (1 - xs) - 1) / 3 := by
  have hder : HasDerivAt (fun xs ↦ log (1 / (1 - xs) ^ 2)) _ xs :=
    ((hasDerivAt_const _ 1).fun_div (((hasDerivAt_id' _).const_sub 1).fun_pow 2) hne).log (by positivity)
  rw [hder.deriv]
  field_simp
  ring

/-- For positive es and ss, the response exponent A = (es − ss)(2es + ss)/(2es² + ss²) satisfies 1 − A = ss(es + 2ss)/(2es² + ss²). -/
theorem one_minus_response_exponent_closed_form (es ss : ℝ) (hes : 0 < es) (hss : 0 < ss) :
    1 - (es - ss) * (2 * es + ss) / (2 * es ^ 2 + ss ^ 2) = ss * (es + 2 * ss) / (2 * es ^ 2 + ss ^ 2) := by
  field_simp
  ring

end OnsagerSModelOfThePermittivity
